import Mathlib

/-!
# Copper flux and cap area for Cu₆Sn₅ scallops between a copper pad and liquid solder

A flat copper pad of area Sp under liquid solder carries Ns equal hemispherical Cu₆Sn₅ scallops of radius r; Ns is treated as continuous. Their bases cover a fixed fraction ph of the pad, so Ns = ph·Sp/(π·r²). Copper leaves the pad only through liquid channels of width ds ≪ r and length r along the rims of the bases. Each scallop owns half the channel width, a cross-section π·r·ds to leading order.

Copper diffuses along the channels by Fick's law in a steady state, with diffusivity Ds. Its concentration (atoms per volume) at height z above the pad is then cb − dc·z/r, where cb is the concentration at the foot of a channel and dc is the drop from foot to mouth. Itot is the total number of Cu atoms leaving the pad per unit time.
-/

open Real

namespace CopperFluxAndCapAreaFor

/-- For the linear concentration profile cb − dc·z/r, the Fick flux density, −Ds times the derivative of the concentration with respect to z, equals Ds·dc/r. -/
theorem fick_flux_of_linear_profile (r z Ds dc cb : ℝ) (hr : 0 < r) (hz : 0 < z) (hDs : 0 < Ds) (hdc : 0 < dc) (hcb : 0 < cb) :
    (-Ds) * deriv (fun z ↦ cb - dc * z / r) z = Ds * dc / r := by
  have hder : HasDerivAt (fun z ↦ cb - dc * z / r) _ z :=
    (((hasDerivAt_id' _).const_mul dc).div_const r).const_sub cb
  rw [hder.deriv]
  ring

/-- When the bases of Ns hemispheres cover the fraction ph of the pad, their total curved area Ns·2π·r² equals 2·ph·Sp, whatever the radius r. -/
theorem total_cap_area_independent_of_radius (r ph Sp Ns : ℝ) (hr : 0 < r) (hph : 0 < ph) (hSp : 0 < Sp)
    (eNs : Ns = ph * Sp / (π * r ^ 2)) :
    Ns * 2 * π * r ^ 2 = 2 * ph * Sp := by
  subst eNs
  field_simp

/-- If each of the Ns = ph·Sp/(π·r²) scallops has a channel cross-section π·r·ds carrying the flux density Ds·dc/r, the total copper current Itot equals ph·Sp·Ds·ds·dc/r². -/
theorem total_copper_current_inverse_square_in_radius (r Ds ds dc ph Sp Ns Itot : ℝ) (hr : 0 < r) (hDs : 0 < Ds) (hds : 0 < ds) (hdc : 0 < dc)
    (hph : 0 < ph) (hSp : 0 < Sp) (eNs : Ns = ph * Sp / (π * r ^ 2))
    (eItot : Itot = Ns * (π * r * ds) * (Ds * dc / r)) :
    Itot = ph * Sp * Ds * ds * dc / r ^ 2 := by
  subst eItot eNs
  field_simp

end CopperFluxAndCapAreaFor
